import Mathlib

/-!
# Tip deflection of a plate beside a partly filled gap

An upright elastic plate of height H and thickness W is clamped at its base. Liquid at rest fills the gap on one side up to the level h; the other side is dry. The suction p, gas pressure minus liquid pressure, loads the wet part uniformly toward the gap. Slopes are small; shear deformation and weight are neglected. B is the bending stiffness, the bending moment per unit length of the plate divided by the curvature. At height x ≤ h the deflection toward the gap is p x² (6h² − 4hx + x²)/(24B); above the liquid the plate is straight. The deflection of the upper edge is tip.

The liquid wets the walls with zero contact angle and has surface tension gl. The surface stresses of the solid equal its surface free energies: gw on the wet face and, by Young's relation, gw + gl on the dry face.
-/

open Real

namespace TipDeflectionOfAPlateBeside

/-- The torques about the midplane exerted by the pull of the liquid surface and by the surface stresses of the wet and the dry face add up to zero. -/
theorem surface_torques_cancel_at_zero_contact_angle (W gl gw : ℝ) (hW : 0 < W) (hgl : 0 < gl) (hgw : 0 < gw) :
    (-W) / 2 * gl - W / 2 * gw + W / 2 * (gw + gl) = 0 := by
  ring

/-- At the liquid level, x = h, the deflection formula of the wet part gives p h⁴/(8B). -/
theorem deflection_at_liquid_level (h p B : ℝ) (hh : 0 < h) (hp : 0 < p) (hB : 0 < B) :
    p * h ^ 2 * (6 * h ^ 2 - 4 * h * h + h ^ 2) / (24 * B) = p * h ^ 4 / (8 * B) := by
  ring

/-- The deflection at the liquid level plus the slope there times the length H − h of the dry part equals the tip deflection p h³ (4H − h)/(24B). -/
theorem tip_deflection_from_wet_and_dry_parts (h H p B tip : ℝ) (hh : 0 < h) (hH : 0 < H) (hp : 0 < p) (hB : 0 < B)
    (etip : tip = p * h ^ 3 * (4 * H - h) / (24 * B)) :
    p * h ^ 2 * (6 * h ^ 2 - 4 * h * h + h ^ 2) / (24 * B) + (H - h) * deriv (fun x ↦ p * x ^ 2 * (6 * h ^ 2 - 4 * h * x + x ^ 2) / (24 * B)) h = tip := by
  subst etip
  have hder : HasDerivAt (fun x ↦ p * x ^ 2 * (6 * h ^ 2 - 4 * h * x + x ^ 2) / (24 * B)) _ h :=
    ((((hasDerivAt_id' _).fun_pow 2).const_mul p).fun_mul ((((hasDerivAt_id' _).const_mul (4 * h)).const_sub (6 * h ^ 2)).fun_add ((hasDerivAt_id' _).fun_pow 2))).div_const (24 * B)
  rw [hder.deriv]
  ring

/-- The tilt of the dry part contributes the fraction 4(H − h)/(4H − h) of the tip deflection. -/
theorem share_of_dry_part_tilt_in_tip_deflection (h H p B tip : ℝ) (hh : 0 < h) (hH : 0 < H) (hp : 0 < p) (hB : 0 < B) (hne : tip ≠ 0)
    (hne1 : 4 * H - h ≠ 0) (etip : tip = p * h ^ 3 * (4 * H - h) / (24 * B)) :
    (H - h) * p * h ^ 3 / (6 * B) / tip = 4 * (H - h) / (4 * H - h) := by
  subst etip
  field_simp
  ring

/-- At fixed suction, the derivative of the tip deflection with respect to the liquid level h is p h² (3H − h)/(6B). -/
theorem deriv_tip_deflection_wrt_liquid_level (h H p B : ℝ) (hh : 0 < h) (hH : 0 < H) (hp : 0 < p) (hB : 0 < B) :
    deriv (fun h ↦ p * h ^ 3 * (4 * H - h) / (24 * B)) h = p * h ^ 2 * (3 * H - h) / (6 * B) := by
  have hder : HasDerivAt (fun h ↦ p * h ^ 3 * (4 * H - h) / (24 * B)) _ h :=
    ((((hasDerivAt_id' _).fun_pow 3).const_mul p).fun_mul ((hasDerivAt_id' _).const_sub (4 * H))).div_const (24 * B)
  rw [hder.deriv]
  ring

/-- For a gap filled to the top of the plate, h = H, the tip deflection formula gives p H⁴/(8B). -/
theorem tip_deflection_for_full_gap (H p B : ℝ) (hH : 0 < H) (hp : 0 < p) (hB : 0 < B) :
    p * H ^ 3 * (4 * H - H) / (24 * B) = p * H ^ 4 / (8 * B) := by
  ring

end TipDeflectionOfAPlateBeside
